import Mathlib

/-!
# Discharge of a storage node by field tunnelling

A floating node of constant capacitance cc discharges through the tunnelling current I = kk·F²·exp(−bb/F), with positive constants kk and bb. The field is F = U/dd, where U is the voltage above a constant offset and dd is the fixed length converting field to voltage. Subscript 0 marks initial values. The theorems start from the solution u = bb/F = ln(exp(u₀) + t/τ), where τ = cc·dd/(kk·bb); put t₀ = τ·exp(u₀).

The symbol z is u₀, ff is F₀, th is θ = t/(u₀τ), and lam is a positive scale factor. In discharge_current_closed_form, y is τ and tt is the time t; elsewhere y is u₀ and tt is t/τ. The differentiation variable x is, as each comment specifies, t/t₀, u₀, L = ln(1 + t/t₀), or the relative margin δ = (U₀ − U₁)/U₀ to a sense level U₁.
-/

open Real

namespace DischargeOfAStorageNodeBy

/-- As a function of x = t/t₀, the field F = bb/(u₀ + ln(1 + x)) has slope −F₀/u₀ at x = 0. Here y is u₀, so that F₀ = bb/y. -/
theorem initial_slope_of_field (bb y : ℝ) (hbb : 0 < bb) (hy : 0 < y) (hne : y + log (1 + 0) ≠ 0) :
    deriv (fun x ↦ bb / (y + log (1 + x))) 0 = (-(bb / y)) / y := by
  have hder : HasDerivAt (fun x ↦ bb / (y + log (1 + x))) _ 0 :=
    (hasDerivAt_const _ bb).fun_div ((((hasDerivAt_id' _).const_add 1).log (by positivity)).const_add y) (by positivity)
  rw [hder.deriv]
  simp
  ring

/-- For the voltage U = bb·dd/u with u = ln(exp(u₀) + t/τ), the discharge current −cc·dU/dt equals cc·bb·dd/(u²·(t + t₀)). -/
theorem discharge_current_closed_form (bb cc dd tt y z : ℝ) (hbb : 0 < bb) (hcc : 0 < cc) (hdd : 0 < dd) (htt : 0 < tt)
    (hy : 0 < y) (hz : 0 < z) (hne : log (exp z + tt / y) ≠ 0)
    (hne1 : (log (exp z + tt / y)) ^ 2 * (tt + y * exp z) ≠ 0) :
    (-cc) * deriv (fun tt ↦ bb * dd / log (exp z + tt / y)) tt = cc * bb * dd / ((log (exp z + tt / y)) ^ 2 * (tt + y * exp z)) := by
  have hder : HasDerivAt (fun tt ↦ bb * dd / log (exp z + tt / y)) _ tt :=
    (hasDerivAt_const _ (bb * dd)).fun_div ((((hasDerivAt_id' _).div_const y).const_add (exp z)).log (by positivity)) hne
  rw [hder.deriv]
  field_simp
  ring

/-- The current in units of kk·bb², which is 1/(u²·(exp(u₀) + t/τ)), has the logarithmic slope d ln I/d ln t = −(1 + 2/u)·t/(t + t₀). -/
theorem log_log_slope_of_current (tt z : ℝ) (htt : 0 < tt) (hz : 0 < z) (hne : (log (exp z + tt)) ^ 2 * (exp z + tt) ≠ 0)
    (hne1 : log (exp z + tt) ≠ 0) :
    tt * deriv (fun tt ↦ log (1 / ((log (exp z + tt)) ^ 2 * (exp z + tt)))) tt = (-(1 + 2 / log (exp z + tt))) * tt / (tt + exp z) := by
  have hder : HasDerivAt (fun tt ↦ log (1 / ((log (exp z + tt)) ^ 2 * (exp z + tt)))) _ tt :=
    ((hasDerivAt_const _ 1).fun_div (((((hasDerivAt_id' _).const_add (exp z)).log (by positivity)).fun_pow 2).fun_mul ((hasDerivAt_id' _).const_add (exp z))) hne).log (by positivity)
  rw [hder.deriv]
  field_simp
  ring

/-- At fixed time, the derivative of the field with respect to its initial value is ∂F/∂F₀ = (u₀/u)²·t₀/(t + t₀). -/
theorem sensitivity_of_field_to_initial_field (bb ff tt : ℝ) (hbb : 0 < bb) (hff : 0 < ff) (htt : 0 < tt)
    (hne : log (exp (bb / ff) + tt) ≠ 0) :
    deriv (fun ff ↦ bb / log (exp (bb / ff) + tt)) ff = (bb / ff / log (exp (bb / ff) + tt)) ^ 2 * exp (bb / ff) / (tt + exp (bb / ff)) := by
  have hder : HasDerivAt (fun ff ↦ bb / log (exp (bb / ff) + tt)) _ ff :=
    (hasDerivAt_const _ bb).fun_div ((((hasDerivAt_const _ bb).fun_div (hasDerivAt_id' _) (by positivity)).exp.add_const tt).log (by positivity)) hne
  rw [hder.deriv]
  ring

/-- At fixed θ, the tunnelling exponent u = ln(exp(u₀) + u₀θ) has derivative 1 + θ with respect to x = u₀ at u₀ = 0. -/
theorem slope_of_tunnelling_exponent_at_zero_initial_exponent (th : ℝ) (hth : 0 < th) :
    deriv (fun x ↦ log (exp x + x * th)) 0 = 1 + th := by
  have hder : HasDerivAt (fun x ↦ log (exp x + x * th)) _ 0 :=
    ((hasDerivAt_id' _).exp.fun_add ((hasDerivAt_id' _).mul_const th)).log (by positivity)
  rw [hder.deriv]
  norm_num

/-- As a function of the logarithmic time x = L, the fractional voltage loss (U₀ − U)/U₀ = 1 − 1/(1 + L/u₀) has slope 1/u₀ at L = 0. -/
theorem initial_slope_of_voltage_loss_in_log_time (z : ℝ) (hz : 0 < z) (hne : 1 + 0 / z ≠ 0) :
    deriv (fun x ↦ 1 - 1 / (1 + x / z)) 0 = 1 / z := by
  have hder : HasDerivAt (fun x ↦ 1 - 1 / (1 + x / z)) _ 0 :=
    ((hasDerivAt_const _ 1).fun_div (((hasDerivAt_id' _).div_const z).const_add 1) (by positivity)).const_sub 1
  rw [hder.deriv]
  ring

/-- The retention time, the time to fall to the sense level, is exp(u₀δ/(1 − δ)) − 1 in units of t₀. This expression has slope u₀ with respect to the relative margin x = δ at δ = 0. -/
theorem slope_of_retention_time_at_zero_margin (z : ℝ) (hz : 0 < z) :
    deriv (fun x ↦ exp (z * x / (1 - x)) - 1) 0 = z := by
  have hder : HasDerivAt (fun x ↦ exp (z * x / (1 - x)) - 1) _ 0 :=
    (((hasDerivAt_id' _).const_mul z).fun_div ((hasDerivAt_id' _).const_sub 1) (by positivity)).exp.sub_const 1
  rw [hder.deriv]
  norm_num

/-- The time scale τ = cc·dd/(kk·bb) is unchanged when bb is replaced by lam·bb, dd by dd/lam and kk by kk/lam². -/
theorem time_scale_invariant_under_rescaling (kk bb cc dd lam : ℝ) (hkk : 0 < kk) (hbb : 0 < bb) (hcc : 0 < cc) (hdd : 0 < dd)
    (hlam : 0 < lam) :
    cc * (dd / lam) / (kk / lam ^ 2 * (lam * bb)) = cc * dd / (kk * bb) := by
  field_simp

end DischargeOfAStorageNodeBy
